import Mathlib

/-!
# Zinc solubility in GaAs with Fermi-level feedback

Zinc dissolves in GaAs in equilibrium with an ideal vapour at fixed temperature and gallium pressure. It is dilute and sits on gallium sites, each atom as a singly ionised acceptor. Electrons and holes follow Boltzmann statistics, and the crystal is neutral, with no charges other than electrons, holes and ionised zinc.

A is the product of zinc density and hole density, which is proportional to the zinc pressure. w is the intrinsic carrier density, so that w² is the product of electron and hole densities. The hole density is √(w² + A), and Nlaw = A/√(w² + A) is the zinc density. x = A/w² is the dimensionless measure of the zinc pressure, and x/√(1 + x) is the zinc density divided by w.
-/

open Real

namespace ZincSolubilityInGaasWithFermi

/-- The hole density √(w² + A) minus the electron density w²/√(w² + A) equals the zinc density Nlaw, as neutrality requires. -/
theorem hole_density_sub_electron_density_eq_zinc_density (A w Nlaw : ℝ) (hA : 0 < A) (hw : 0 < w) (eNlaw : Nlaw = A / √(w ^ 2 + A)) :
    √(w ^ 2 + A) - w ^ 2 / √(w ^ 2 + A) = Nlaw := by
  subst eNlaw
  field_simp
  rw [Real.sq_sqrt (by positivity)]
  ring

/-- The slope of the zinc density against x on a log-log plot is (1 + 1/(1 + x))/2. -/
theorem log_log_slope_of_zinc_density (x : ℝ) (hx : 0 < x) :
    x * deriv (fun x ↦ log (x / √(1 + x))) x = (1 + 1 / (1 + x)) / 2 := by
  have hder : HasDerivAt (fun x ↦ log (x / √(1 + x))) _ x :=
    ((hasDerivAt_id' _).fun_div (((hasDerivAt_id' _).const_add 1).sqrt (by positivity)) (by positivity)).log (by positivity)
  rw [hder.deriv]
  field_simp
  rw [Real.sq_sqrt (by positivity)]
  ring

end ZincSolubilityInGaasWithFermi
